import Mathlib

/-!
# Photon indistinguishability of a colour centre in a cavity: algebra of the three-state model

An initially excited two-level colour centre couples to one resonant cavity mode (rotating-wave approximation, Markovian vacuum reservoirs); cavity photons are collected. Gs is the free population decay rate, ks the cavity energy decay rate, gs the coupling, ds the pure-dephasing contribution to the coherence decay rate, and Fs=4gs²/ks; all are positive. Further, Gam=Gs+Fs, Ks=Gs+ks, Ss=ks+Gs+2ds, Ds=4gs²+ks(Gs+2ds).

The cavity population pc has time derivative pd and Laplace transform 2gs²/Del (variable z), with Del=z³+b2·z²+b1·z+b0; Hur=b1·b2−b0. Jzero and Jone integrate pc² and pd² over positive times. The field correlation C(t,τ) obeys C″+(Ss/2)C′+(Ds/4)C=0 in the delay τ, starting from C=pc, C′=pd/2. Iex is the photon indistinguishability, Iinf its limit as gs→∞ at fixed ks, Yld the probability of emission through the cavity, Ms an auxiliary polynomial. Dynamics, integrals and limits are taken as given; the theorems verify algebraic steps.
-/

open Real

namespace PhotonIndistinguishabilityOfAColourCentre

/-- With the stated coefficients b2, b1 and b0, the cubic Del equals (z+Gs)(z+ks)(z+Ss/2) + 2gs²(2z+Gs+ks), the denominator of the Laplace-transformed cavity population, for z > 0. -/
theorem laplace_denominator_eq_expanded_cubic (Gs ks gs ds z Ss b0 b1 b2 Del : ℝ) (hGs : 0 < Gs) (hks : 0 < ks) (hgs : 0 < gs)
    (hds : 0 < ds) (hz : 0 < z) (eSs : Ss = ks + Gs + 2 * ds)
    (eb0 : b0 = Gs * ks * Ss / 2 + 2 * gs ^ 2 * (Gs + ks))
    (eb1 : b1 = Gs * ks + (Gs + ks) * Ss / 2 + 4 * gs ^ 2) (eb2 : b2 = Gs + ks + Ss / 2)
    (eDel : Del = z ^ 3 + b2 * z ^ 2 + b1 * z + b0) :
    Del = (z + Gs) * (z + ks) * (z + Ss / 2) + 2 * gs ^ 2 * (2 * z + Gs + ks) := by
  subst eDel eb2 eb1 eb0 eSs
  ring

/-- With gs = √(ks·Fs)/2, the expression 2gs²·ks/b0 for the probability of emission through the cavity equals Yld = ks·Fs/(Gs·Ss + Fs(Gs+ks)). -/
theorem cavity_yield_in_terms_of_rates (Gs ks ds Fs Ss Yld : ℝ) (hGs : 0 < Gs) (hks : 0 < ks) (hds : 0 < ds) (hFs : 0 < Fs)
    (eSs : Ss = ks + Gs + 2 * ds) (eYld : Yld = ks * Fs / (Gs * Ss + Fs * (Gs + ks))) :
    2 * (√(ks * Fs) / 2) ^ 2 * ks / (Gs * ks * (ks + Gs + 2 * ds) / 2 + 2 * (√(ks * Fs) / 2) ^ 2 * (Gs + ks)) = Yld := by
  subst eYld eSs
  field_simp
  rw [Real.sq_sqrt (by positivity)]
  ring

/-- For positive pc and pd, the damped-oscillator expression for the integral of C² over the delay, with damping coefficient Ss/2, restoring coefficient Ds/4, initial value pc and initial slope pd/2, equals ((pd + Ss·pc)² + Ds·pc²)/(Ss·Ds). -/
theorem squared_correlation_delay_integral_expression_simplifies (Gs ks gs ds pc pd Ds Ss : ℝ) (hGs : 0 < Gs) (hks : 0 < ks) (hgs : 0 < gs) (hds : 0 < ds)
    (hpc : 0 < pc) (hpd : 0 < pd) (eDs : Ds = 4 * gs ^ 2 + ks * (Gs + 2 * ds))
    (eSs : Ss = ks + Gs + 2 * ds) :
    ((pd / 2 + Ss * pc / 2) ^ 2 + Ds * pc ^ 2 / 4) / (2 * (Ss / 2) * (Ds / 4)) = ((pd + Ss * pc) ^ 2 + Ds * pc ^ 2) / (Ss * Ds) := by
  subst eSs eDs
  field_simp
  ring

/-- Given Jone = 2gs⁴/(b1·b2 − b0) and Jzero = b2·Jone/b0, the indistinguishability ratio, 2(Jone + (Ss²+Ds)Jzero)/(Ss·Ds) divided by the squared time-integrated cavity population (2gs²/b0)², equals the closed form Iex = b0(b0 + b2(Ss²+Ds))/(Ss·Ds(b1·b2 − b0)). The denominators are assumed nonzero. -/
theorem indistinguishability_ratio_eq_closed_form (Gs ks gs ds Ds Ss b0 b1 b2 Iex Jone Jzero : ℝ) (hGs : 0 < Gs) (hks : 0 < ks)
    (hgs : 0 < gs) (hds : 0 < ds) (hne : Ss * Ds * (b1 * b2 - b0) ≠ 0)
    (hne1 : b1 * b2 - b0 ≠ 0) (eDs : Ds = 4 * gs ^ 2 + ks * (Gs + 2 * ds))
    (eSs : Ss = ks + Gs + 2 * ds) (eb0 : b0 = Gs * ks * Ss / 2 + 2 * gs ^ 2 * (Gs + ks))
    (eb1 : b1 = Gs * ks + (Gs + ks) * Ss / 2 + 4 * gs ^ 2) (eb2 : b2 = Gs + ks + Ss / 2)
    (eIex : Iex = b0 * (b0 + b2 * (Ss ^ 2 + Ds)) / (Ss * Ds * (b1 * b2 - b0)))
    (eJone : Jone = 2 * gs ^ 4 / (b1 * b2 - b0)) (eJzero : Jzero = b2 * Jone / b0) :
    2 * (Jone + (Ss ^ 2 + Ds) * Jzero) / (Ss * Ds) / (2 * gs ^ 2 / b0) ^ 2 = Iex := by
  subst eJzero eJone eIex eb2 eb1 eb0 eSs eDs
  field_simp

/-- With gs = √(ks·Fs)/2, the combination Ds = 4gs² + ks(Gs + 2ds) equals ks(Gam + 2ds). -/
theorem rate_combination_ds_in_terms_of_total_rate (Gs ks ds Fs Gam : ℝ) (hGs : 0 < Gs) (hks : 0 < ks) (hds : 0 < ds) (hFs : 0 < Fs)
    (eGam : Gam = Gs + Fs) :
    4 * (√(ks * Fs) / 2) ^ 2 + ks * (Gs + 2 * ds) = ks * (Gam + 2 * ds) := by
  subst eGam
  field_simp
  rw [Real.sq_sqrt (by positivity)]
  ring

/-- With gs = √(ks·Fs)/2, twice the constant coefficient b0 of the cubic equals ks(Ss·Gam − 2ds·Fs). -/
theorem twice_constant_coefficient_in_terms_of_total_rate (Gs ks ds Fs Gam Ss : ℝ) (hGs : 0 < Gs) (hks : 0 < ks) (hds : 0 < ds) (hFs : 0 < Fs)
    (eGam : Gam = Gs + Fs) (eSs : Ss = ks + Gs + 2 * ds) :
    2 * (Gs * ks * (ks + Gs + 2 * ds) / 2 + 2 * (√(ks * Fs) / 2) ^ 2 * (Gs + ks)) = ks * (Ss * Gam - 2 * ds * Fs) := by
  subst eSs eGam
  field_simp
  rw [Real.sq_sqrt (by positivity)]
  ring

/-- With gs = √(ks·Fs)/2, the factor b0 + b2(Ss²+Ds) in the numerator of the indistinguishability equals 2Hur + ds·Ms, where Ms = 3Ss² − 4ds·Ss + ks(3Ss − Fs + 2Gs − 4ds). -/
theorem numerator_factor_splits_off_dephasing_term (Gs ks ds Fs Hur Ss Ms : ℝ) (hGs : 0 < Gs) (hks : 0 < ks) (hds : 0 < ds) (hFs : 0 < Fs)
    (eHur : Hur = (Gs * ks + (Gs + ks) * (ks + Gs + 2 * ds) / 2 + 4 * (√(ks * Fs) / 2) ^ 2) * (Gs + ks + (ks + Gs + 2 * ds) / 2) - (Gs * ks * (ks + Gs + 2 * ds) / 2 + 2 * (√(ks * Fs) / 2) ^ 2 * (Gs + ks)))
    (eSs : Ss = ks + Gs + 2 * ds)
    (eMs : Ms = 3 * Ss ^ 2 - 4 * ds * Ss + ks * (3 * Ss - Fs + 2 * Gs - 4 * ds)) :
    Gs * ks * (ks + Gs + 2 * ds) / 2 + 2 * (√(ks * Fs) / 2) ^ 2 * (Gs + ks) + (Gs + ks + (ks + Gs + 2 * ds) / 2) * ((ks + Gs + 2 * ds) ^ 2 + (4 * (√(ks * Fs) / 2) ^ 2 + ks * (Gs + 2 * ds))) = 2 * Hur + ds * Ms := by
  subst eMs eSs eHur
  field_simp
  rw [Real.sq_sqrt (by positivity)]
  ring

/-- The two expressions for the indistinguishability at large coupling and fixed cavity width agree: Ks(3Ks+Ss)/(2Ss(Ks+Ss)) equals Iinf = Ks(Ks + ds/2)/((Ks+ds)(Ks+2ds)). -/
theorem large_coupling_indistinguishability_forms_agree (Gs ks ds Ks Iinf Ss : ℝ) (hGs : 0 < Gs) (hks : 0 < ks) (hds : 0 < ds)
    (eKs : Ks = Gs + ks) (eIinf : Iinf = Ks * (Ks + ds / 2) / ((Ks + ds) * (Ks + 2 * ds)))
    (eSs : Ss = ks + Gs + 2 * ds) :
    Ks * (3 * Ks + Ss) / (2 * Ss * (Ks + Ss)) = Iinf := by
  subst eSs eIinf eKs
  field_simp
  ring

end PhotonIndistinguishabilityOfAColourCentre
